import Mathlib

/-!
# Forgetting the monomer energies in the many-body expansion of a hexamer

In the many-body expansion of a hexamer's energy, Q1, …, Q5 sum the fragment energies E over all monomers, pairs, trimers, tetramers and pentamers respectively. D2 sums the pair increments E(ij)−E(i)−E(j). D3 sums the deliberately wrong trimer increments E(ijk)−E(ij)−E(ik)−E(jk), which fail to add the monomer energies back. D4 and D5 sum the tetramer and pentamer energies less all lower increments inside them, inheriting the error.

In a model cluster, monomers carry dipoles pᵢ with isolated value μ and polarizability α, each bond contributes −t·pᵢpⱼ, and z = αt. A fragment's minimized dipole energy is −Kg, with K = μ²/(2α) and g = Σ(pᵢ/μ−1); gb and gc are g for a bonded pair and a chain of three. The counting formulas for D2, …, D5 and the closed forms of gb and gc are hypotheses.
-/

open Real

namespace ForgettingTheMonomerEnergiesInThe

/-- When built on the wrong trimer increments, the four-body increments of the hexamer sum to D4 = Q4 − 3Q3 + 6Q2 + 20Q1. -/
theorem faulty_four_body_sum_in_fragment_sums (Q1 Q2 Q3 Q4 D2 D3 D4 : ℝ) (eD2 : D2 = Q2 - 5 * Q1) (eD3 : D3 = Q3 - 4 * Q2)
    (eD4 : D4 = Q4 - 3 * D3 - 6 * D2 - 10 * Q1) :
    D4 = Q4 - 3 * Q3 + 6 * Q2 + 20 * Q1 := by
  subst eD4 eD3 eD2
  ring

/-- With the wrong trimer increments, the hexamer expansion truncated at third order equals Q3 − 3Q2 − 4Q1. -/
theorem faulty_third_order_energy (Q1 Q2 Q3 D2 D3 : ℝ) (eD2 : D2 = Q2 - 5 * Q1) (eD3 : D3 = Q3 - 4 * Q2) :
    Q1 + D2 + D3 = Q3 - 3 * Q2 - 4 * Q1 := by
  subst eD3 eD2
  ring

/-- With the wrong trimer increments carried into the tetramer increments, the hexamer expansion truncated at fourth order equals Q4 − 2Q3 + 3Q2 + 16Q1. -/
theorem faulty_fourth_order_energy (Q1 Q2 Q3 Q4 D2 D3 D4 : ℝ) (eD2 : D2 = Q2 - 5 * Q1) (eD3 : D3 = Q3 - 4 * Q2)
    (eD4 : D4 = Q4 - 3 * D3 - 6 * D2 - 10 * Q1) :
    Q1 + D2 + D3 + D4 = Q4 - 2 * Q3 + 3 * Q2 + 16 * Q1 := by
  subst eD4 eD3 eD2
  ring

/-- For z > 0 and nonzero denominators, gb = 2z/(1 − z) and gc = (4z + 6z²)/(1 − 2z²) give gc − 2gb = 2z²(1 + z)/((1 − z)(1 − 2z²)). In the dipole model, this difference is the correct three-body increment of a chain of three divided by −K. -/
theorem chain_of_three_nonadditive_dipole_response (z gb gc : ℝ) (hz : 0 < z) (hne : 1 - z ≠ 0) (hne1 : 1 - 2 * z ^ 2 ≠ 0)
    (hne2 : (1 - z) * (1 - 2 * z ^ 2) ≠ 0) (egb : gb = 2 * z / (1 - z))
    (egc : gc = (4 * z + 6 * z ^ 2) / (1 - 2 * z ^ 2)) :
    gc - 2 * gb = 2 * z ^ 2 * (1 + z) / ((1 - z) * (1 - 2 * z ^ 2)) := by
  subst egc egb
  grind

/-- The faulty hexamer expansion continued recursively to fifth order, minus the correct fifth-order expression Q5 − Q4 + Q3 − Q2 + Q1, equals −10 times the sum Q1 of the monomer energies. -/
theorem faulty_fifth_order_error_eq_neg_ten_monomer_sum (Q1 Q2 Q3 Q4 Q5 D2 D3 D4 D5 : ℝ) (eD2 : D2 = Q2 - 5 * Q1) (eD3 : D3 = Q3 - 4 * Q2)
    (eD4 : D4 = Q4 - 3 * D3 - 6 * D2 - 10 * Q1)
    (eD5 : D5 = Q5 - 2 * D4 - 3 * D3 - 4 * D2 - 5 * Q1) :
    Q1 + D2 + D3 + D4 + D5 - (Q5 - Q4 + Q3 - Q2 + Q1) = (-10) * Q1 := by
  subst eD5 eD4 eD3 eD2
  ring

end ForgettingTheMonomerEnergiesInThe
